import Mathlib

/-!
# Vortex lattice of a type-II superconductor: reciprocal lattice vectors and field scales

In a type-II superconductor, straight vortices with point cores form a triangular lattice that diffracts neutrons. Each cell carries one flux quantum P0 = h/2e. With dd the distance between neighboring vortices, the reciprocal basis vectors are g₁ = (2π/dd)(1, 1/√3) and g₂ = (2π/dd)(0, 2/√3). A diffraction spot belongs to G = mm·g₁ + nn·g₂. The indices mm and nn are physically integers and are taken here as positive reals.

The symbol ls is the London penetration depth λ, and s = ln(λ/ξ), with ξ the core radius. The shortest nonzero reciprocal vectors have length q₁₀, with λ²q₁₀² = B/B∗, where B is the mean field and B∗ = √3·P0/(8π²·ls²). The lower critical field is taken from London theory as Bc1 = P0·s/(4π·ls²), valid to logarithmic accuracy for s ≫ 1.
-/

open Real

namespace VortexLatticeOfATypeIi

/-- For positive mm and nn, the squared length of G = mm·g₁ + nn·g₂, written as the sum of its squared Cartesian components, equals (4π/(√3·dd))²·(mm² + mm·nn + nn²). -/
theorem reciprocal_lattice_vector_length_squared (dd mm nn : ℝ) (hdd : 0 < dd) (hmm : 0 < mm) (hnn : 0 < nn) :
    (2 * π / dd) ^ 2 * (mm ^ 2 + ((mm + 2 * nn) / √3) ^ 2) = (4 * π / (√3 * dd)) ^ 2 * (mm ^ 2 + mm * nn + nn ^ 2) := by
  field_simp
  rw [Real.sq_sqrt (by positivity)]
  ring

/-- The ratio of the field scale B∗ to the London expression for the lower critical field Bc1 equals √3/(2π·s), where s = ln(λ/ξ) is positive. -/
theorem ratio_of_field_scale_to_lower_critical_field (s P0 ls : ℝ) (hs : 0 < s) (hP0 : 0 < P0) (hls : 0 < ls) :
    √3 * P0 / (8 * π ^ 2 * ls ^ 2) / (P0 * s / (4 * π * ls ^ 2)) = √3 / (2 * π * s) := by
  field_simp
  ring

end VortexLatticeOfATypeIi
